import Mathlib

/-!
# Vapour pressure over a dissociating monochalcogenide

A pure solid MX (M a metal, X a chalcogen) is in equilibrium at fixed temperature with an ideal gas of M and X₂ alone: MX(s) = M(g) + ½ X₂(g). The solid's chemical potential is taken as independent of pressure, so the partial pressures obey p_M·√p_X₂ = Ks, where Ks is the equilibrium constant, of dimension pressure^(3/2).

The variable q is p_X₂, so the total pressure is P = Ks/√q + q. With p* = (Ks/2)^(2/3), the reduced metal pressure is u = p_M/(2p*). Then p_X₂ = p*/u², and u³ is the ratio of M to X atoms in the gas. The stoichiometric vapour (u = 1) has total pressure 3p*. The reduced total pressure is P/(3p*) = (2u + 1/u²)/3, and the reduced metal excess of the gas is (p_M − 2p_X₂)/(2p*) = u − 1/u².
-/

open Real

namespace VapourPressureOverADissociatingMonochalcogenide

/-- Along the equilibrium curve, for q > 0 and Ks > 0, the derivative of the total pressure Ks/√q + q with respect to the X₂ partial pressure q is 1 − Ks/(2(√q)³). -/
theorem deriv_total_pressure_wrt_chalcogen_pressure (q Ks : ℝ) (hq : 0 < q) (hKs : 0 < Ks) :
    deriv (fun q ↦ Ks / √q + q) q = 1 - Ks / (2 * (√q) ^ 3) := by
  have hder : HasDerivAt (fun q ↦ Ks / √q + q) _ q :=
    ((hasDerivAt_const _ Ks).fun_div ((hasDerivAt_id' _).sqrt (by positivity)) (by positivity)).fun_add (hasDerivAt_id' _)
  rw [hder.deriv]
  ring

/-- For u > 0, the reduced total pressure (2u + 1/u²)/3 minus its stoichiometric value 1 equals (u − 1)²(2u + 1)/(3u²). -/
theorem reduced_total_pressure_sub_one_factorization (u : ℝ) (hu : 0 < u) :
    (2 * u + 1 / u ^ 2) / 3 - 1 = (u - 1) ^ 2 * (2 * u + 1) / (3 * u ^ 2) := by
  field_simp
  ring

/-- For u > 0, the derivative of the reduced metal excess u − 1/u² with respect to the reduced metal pressure u is 1 + 2/u³. -/
theorem deriv_reduced_metal_excess_wrt_reduced_metal_pressure (u : ℝ) (hu : 0 < u) :
    deriv (fun u ↦ u - 1 / u ^ 2) u = 1 + 2 / u ^ 3 := by
  have hder : HasDerivAt (fun u ↦ u - 1 / u ^ 2) _ u :=
    (hasDerivAt_id' _).fun_sub ((hasDerivAt_const _ 1).fun_div ((hasDerivAt_id' _).fun_pow 2) (by positivity))
  rw [hder.deriv]
  field_simp
  ring

end VapourPressureOverADissociatingMonochalcogenide
